import Mathlib

/-!
# Observed process capability with gauge error: logarithmic slopes and the ceiling

A gauge with unit gain reads the copper thickness left after polishing. The true thickness has standard deviation s1, and the gauge error, assumed independent of it, has standard deviation s2. The readings therefore have standard deviation √(s1² + s2²). T is the tolerance width, the upper minus the lower specification limit. The true capability is C = T/(6·s1), the observed capability is Cₒ = T/(6·√(s1² + s2²)), and the precision-to-tolerance ratio is r = 6·s2/T.

Since 1/Cₒ² = 1/C² + r², the observed capability stays below the ceiling 1/r, and r·C = r·Cₒ/√(1 − (r·Cₒ)²). The symbol ep is the fraction by which Cₒ falls short of this ceiling, so r·Cₒ = 1 − ep. The function log is the natural logarithm, and a variable times the derivative of log Cₒ with respect to that variable is the logarithmic slope of Cₒ.
-/

open Real

namespace ObservedProcessCapabilityWithGaugeError

/-- For positive T, s1 and s2, the logarithmic slope of the observed capability with respect to the process standard deviation s1, at fixed T and s2, is −1/(1 + (s2/s1)²). -/
theorem observed_capability_log_slope_in_process_std_dev (T s1 s2 : ℝ) (hT : 0 < T) (hs1 : 0 < s1) (hs2 : 0 < s2) :
    s1 * deriv (fun s1 ↦ log (T / (6 * √(s1 ^ 2 + s2 ^ 2)))) s1 = (-1) / (1 + (s2 / s1) ^ 2) := by
  have hder : HasDerivAt (fun s1 ↦ log (T / (6 * √(s1 ^ 2 + s2 ^ 2)))) _ s1 :=
    ((hasDerivAt_const _ T).fun_div (((((hasDerivAt_id' _).fun_pow 2).add_const (s2 ^ 2)).sqrt (by positivity)).const_mul 6) (by positivity)).log (by positivity)
  rw [hder.deriv]
  field_simp
  rw [Real.sq_sqrt (by positivity)]
  ring

/-- For positive T, s1 and s2, the logarithmic slope of the observed capability with respect to the gauge standard deviation s2, at fixed T and s1, is −(s2/s1)²/(1 + (s2/s1)²). -/
theorem observed_capability_log_slope_in_gauge_std_dev (T s1 s2 : ℝ) (hT : 0 < T) (hs1 : 0 < s1) (hs2 : 0 < s2) :
    s2 * deriv (fun s2 ↦ log (T / (6 * √(s1 ^ 2 + s2 ^ 2)))) s2 = (-(s2 / s1) ^ 2) / (1 + (s2 / s1) ^ 2) := by
  have hder : HasDerivAt (fun s2 ↦ log (T / (6 * √(s1 ^ 2 + s2 ^ 2)))) _ s2 :=
    ((hasDerivAt_const _ T).fun_div (((((hasDerivAt_id' _).fun_pow 2).const_add (s1 ^ 2)).sqrt (by positivity)).const_mul 6) (by positivity)).log (by positivity)
  rw [hder.deriv]
  field_simp
  rw [Real.sq_sqrt (by positivity)]
  ring

/-- For a positive fractional shortfall ep from the ceiling and nonzero denominators, the expression (1 − ep)/√(1 − (1 − ep)²) for r·C equals (1 − ep)/√(2·ep·(1 − ep/2)). -/
theorem scaled_true_capability_in_terms_of_ceiling_shortfall (ep : ℝ) (hep : 0 < ep) (hne : √(1 - (1 - ep) ^ 2) ≠ 0)
    (hne1 : √(2 * ep * (1 - ep / 2)) ≠ 0) :
    (1 - ep) / √(1 - (1 - ep) ^ 2) = (1 - ep) / √(2 * ep * (1 - ep / 2)) := by
  ring

end ObservedProcessCapabilityWithGaugeError
